import Mathlib

/-!
# Steps in bounding Coulomb and exchange integrals

Normalised spin orbitals with densities ρᵢ, ρⱼ have exchange and Coulomb integrals obeying 0≤Kᵢⱼ≤Jᵢⱼ≤√(JᵢᵢJⱼⱼ) (atomic units). The theorems are algebra and calculus steps concerning this chain.

In the first theorem Ja=Jᵢᵢ, Jb=Jⱼⱼ, Jc=Jᵢⱼ, and Ja−2λJc+λ²Jb is the Coulomb integral of ρᵢ−λρⱼ with itself.

The kernel 1/r is a positive superposition of lens volumes shared by two balls of radius a with centres r apart: V=4πa³/3−πa²r+πr³/12 for r≤2a. In the fourth theorem Ja and Jb instead denote the two orbitals' populations inside one ball, and t is a positive weight.

For H₂ with bond length R and one Gaussian orbital of exponent α per proton, y=αR². Two such orbitals' unit charge clouds, a distance d apart, have the interaction u(d)=erf(√α·d)/d. The second-order expansion of u(R)/u(0) is taken as 1−y/3+y²/10; ser1 is the corresponding expansion of u(R/2)/u(0).
-/

open Real

namespace StepsInBoundingCoulombAndExchange

/-- At λ = Jᵢⱼ/Jⱼⱼ, the quadratic Jᵢᵢ − 2λJᵢⱼ + λ²Jⱼⱼ equals (JᵢᵢJⱼⱼ − Jᵢⱼ²)/Jⱼⱼ. -/
theorem coulomb_quadratic_at_ratio_of_integrals (Ja Jb Jc : ℝ) (hJa : 0 < Ja) (hJb : 0 < Jb) (hJc : 0 < Jc) :
    Ja - 2 * (Jc / Jb) * Jc + (Jc / Jb) ^ 2 * Jb = (Ja * Jb - Jc ^ 2) / Jb := by
  field_simp
  ring

/-- The lens volume polynomial V is zero at r = 2a, where the two balls just touch. -/
theorem lens_volume_vanishes_at_contact (a : ℝ) (ha : 0 < a) :
    4 * π * a ^ 3 / 3 - π * a ^ 2 * (2 * a) + π * (2 * a) ^ 3 / 12 = 0 := by
  ring

/-- At fixed radius a, the derivative of the lens volume polynomial V with respect to the separation r is zero at r = 2a. -/
theorem lens_volume_slope_vanishes_at_contact (a : ℝ) (ha : 0 < a) :
    deriv (fun r ↦ 4 * π * a ^ 3 / 3 - π * a ^ 2 * r + π * r ^ 3 / 12) (2 * a) = 0 := by
  have hder : HasDerivAt (fun r ↦ 4 * π * a ^ 3 / 3 - π * a ^ 2 * r + π * r ^ 3 / 12) _ (2 * a) :=
    (((hasDerivAt_id' _).const_mul (π * a ^ 2)).const_sub (4 * π * a ^ 3 / 3)).fun_add ((((hasDerivAt_id' _).fun_pow 3).const_mul π).div_const 12)
  rw [hder.deriv]
  ring

/-- For positive ball populations Ja and Jb and a weight t > 0, the weighted mean (t·Ja² + Jb²/t)/2 minus the product Ja·Jb equals (t·Ja − Jb)²/(2t). -/
theorem weighted_mean_of_squared_populations_minus_product_eq_square (t Ja Jb : ℝ) (ht : 0 < t) (hJa : 0 < Ja) (hJb : 0 < Jb) :
    (t * Ja ^ 2 + Jb ^ 2 / t) / 2 - Ja * Jb = (t * Ja - Jb) ^ 2 / (2 * t) := by
  field_simp
  ring

/-- Replacing y by y/4, which corresponds to halving the distance between the clouds, turns the polynomial 1 − y/3 + y²/10 into ser1 = 1 − y/12 + y²/160. -/
theorem cloud_interaction_series_at_half_bond_length (y ser1 : ℝ) (hy : 0 < y) (eser1 : ser1 = 1 - y / 12 + y ^ 2 / 160) :
    1 - y / 4 / 3 + (y / 4) ^ 2 / 10 = ser1 := by
  subst eser1
  ring

end StepsInBoundingCoulombAndExchange
